# The symmetric Hubbard dimer with t > 0 has energies convex in the electron number exactly when U ≥ 0

To test an approximate density functional on a symmetric Hubbard dimer holding 1.3 electrons on average, I need an exact reference energy. I get it by drawing a straight line between the energies at one and two electrons. That is right only if no other mixture with the same mean electron number has a lower energy.

With both site energies set to zero, hopping \(t>0\) and on-site interaction \(U\), the ground-state energies for zero to four electrons are

\[
0,\quad -t,\quad \tfrac12\left(U-\sqrt{U^2+16t^2}\right),\quad U-t,\quad 2U .
\]

I believe that their second differences are all nonnegative if and only if \(U\ge 0\), and that for attractive \(U\) the lines should join only the even electron numbers. Can this be made rigorous and checked by machine, including the step from second differences to fractional electron numbers?

## The sign of U decides which energies are joined

Yes. In both claims the sign of \(U\) enters through a comparison of a square root with \(U+4t\). Write \(R=\sqrt{U^2+16t^2}\), and let \(E_k\) be the energy with \(k\) electrons. The second differences \(\Delta_N=E_{N+2}-2E_{N+1}+E_N\) are

\[
\begin{aligned}
\Delta_0&=\tfrac12(U-R)+2t,\\
\Delta_1&=(U-t)-(U-R)-t=R-2t,\\
\Delta_2&=2U-2(U-t)+\tfrac12(U-R)=2t+\tfrac12(U-R).
\end{aligned}
\]

Since \(R\ge 4t\), the middle one is at least \(2t\) and therefore positive for every \(U\). The outer two are equal, and they are nonnegative exactly when \(R\le U+4t\).

If this inequality holds, both sides are nonnegative, and squaring gives

\[
U^2+16t^2\le U^2+8tU+16t^2,
\]

so \(tU\ge0\) and hence \(U\ge0\). Conversely, if \(U\ge0\), then \(U+4t\) is positive and the squared inequality holds, so the root can be taken again.

**From integers to fractions.** Mix the ground states for zero to four electrons with weights \(w_k\ge0\), where \(\sum_k w_k=1\) and \(\sum_k w_k k=n\). The mixture has mean electron number \(n\) and energy \(\sum_k w_kE_k\). If a line satisfies \(a+bk\le E_k\) for all five \(k\), then

\[
\sum_k w_kE_k\ \ge\ \sum_k w_k(a+bk)=a+bn .
\]

Suppose the line passes through \(E_i\) and \(E_j\), with \(i<j\) and \(i\le n\le j\). Mixing these two states with weights \(p=(j-n)/(j-i)\) and \(q=(n-i)/(j-i)\) then attains the bound. It remains to find lines that lie below all five energies.

**Repulsive or zero interaction.** For \(U\ge0\) the steps \(E_{k+1}-E_k\) never decrease as \(k\) grows. Take the line through \(E_M\) and \(E_{M+1}\). To its right the energies rise at least as fast as the line, and to its left they have risen no faster. The line therefore lies below all five energies, and the lowest mixture energy interpolates between neighbouring integers.

**Attractive or zero interaction.** For \(U\le0\) we have \((U+4t)^2=R^2+8tU\le R^2\), so \(R\ge U+4t\). Also \(R\ge -U\). These two inequalities give

\[
E_0+E_2\le 2E_1,\qquad E_2+E_4\le 2E_3,\qquad 2E_2\le E_0+E_4 .
\]

The line through \(E_0\) and \(E_2\) takes the values \(\tfrac12E_2\), \(\tfrac32E_2\) and \(2E_2\) at one, three and four electrons. The first and third inequalities put it below \(E_1\) and \(E_4\). For three electrons, \(E_3\ge\tfrac12(E_2+E_4)\ge\tfrac32E_2\). The line through \(E_2\) and \(E_4\) is treated in the same way: it lies below \(E_3\) by the second inequality and below \(E_0\) by the third, and \(E_1\ge\tfrac12(E_0+E_2)\ge\tfrac12(3E_2-E_4)\).

**Mean electron number one.** For \(U\ge0\) the lowest energy at \(n=1\) is \(E_1=-t\). For \(U<0\) it is \(\tfrac12(E_0+E_2)=\tfrac14(U-R)\), reached by an equal mixture of the empty and the two-electron dimer. Equality with \(-t\) would require \(R=U+4t\), hence \(tU=0\), which is impossible. The one-electron state is then unstable against this mixture.

Here is the complete Lean file.

```lean
import Mathlib

open Finset

namespace HubbardDimerConvexity

noncomputable section

/-- Closed-form ground-state energies of the symmetric Hubbard dimer with hopping `t ≥ 0` and
on-site interaction `U`, for zero to four electrons. -/
def dimerEnergy (t U : ℝ) : Fin 5 → ℝ :=
  ![0, -t, (U - Real.sqrt (U ^ 2 + 16 * t ^ 2)) / 2, U - t, 2 * U]

/-- The second difference `E (N+2) - 2 E (N+1) + E N` of the energy in the electron number. -/
def secondDifference (E : Fin 5 → ℝ) (N : Fin 3) : ℝ :=
  E N.succ.succ - 2 * E N.succ.castSucc + E N.castSucc.castSucc

/-- The weights `w` describe a statistical mixture of zero to four electrons with mean
electron number `n`. -/
structure IsEnsemble (w : Fin 5 → ℝ) (n : ℝ) : Prop where
  nonneg : ∀ k, 0 ≤ w k
  total : ∑ k, w k = 1
  mean : ∑ k, w k * ((k : ℕ) : ℝ) = n

/-- All average energies of ensembles with mean electron number `n`. -/
def ensembleEnergies (E : Fin 5 → ℝ) (n : ℝ) : Set ℝ :=
  {e | ∃ w, IsEnsemble w n ∧ e = ∑ k, w k * E k}

/-- The straight line through the energies at `i` and `j` electrons, evaluated at `n`. -/
def chord (E : Fin 5 → ℝ) (i j : Fin 5) (n : ℝ) : ℝ :=
  E i + (n - ((i : ℕ) : ℝ)) * ((E j - E i) / (((j : ℕ) : ℝ) - ((i : ℕ) : ℝ)))

/-- The three second differences of the dimer energies; the first and the last are equal. -/
theorem secondDifference_dimer (t U : ℝ) :
    secondDifference (dimerEnergy t U) 0
        = 2 * t + (U - Real.sqrt (U ^ 2 + 16 * t ^ 2)) / 2 ∧
      secondDifference (dimerEnergy t U) 1 = Real.sqrt (U ^ 2 + 16 * t ^ 2) - 2 * t ∧
      secondDifference (dimerEnergy t U) 2
        = 2 * t + (U - Real.sqrt (U ^ 2 + 16 * t ^ 2)) / 2 := by
  refine ⟨?_, ?_, ?_⟩
  · change (U - Real.sqrt (U ^ 2 + 16 * t ^ 2)) / 2 - 2 * (-t) + 0 = _
    ring
  · change (U - t) - 2 * ((U - Real.sqrt (U ^ 2 + 16 * t ^ 2)) / 2) + (-t) = _
    ring
  · change 2 * U - 2 * (U - t) + (U - Real.sqrt (U ^ 2 + 16 * t ^ 2)) / 2 = _
    ring

/-- The dimer energies have nonnegative second differences in the electron number exactly
when the on-site interaction is not attractive. -/
theorem dimer_convex_iff {t : ℝ} (ht : 0 < t) (U : ℝ) :
    (∀ N, 0 ≤ secondDifference (dimerEnergy t U) N) ↔ 0 ≤ U := by
  obtain ⟨e0, e1, e2⟩ := secondDifference_dimer t U
  constructor
  · intro h
    have h0 := h 0
    rw [e0] at h0
    -- squaring `R ≤ U + 4t` leaves `0 ≤ 8tU`
    have hR : Real.sqrt (U ^ 2 + 16 * t ^ 2) ≤ U + 4 * t := by linarith
    have hsq := (Real.sqrt_le_iff.1 hR).2
    have htU : 0 ≤ t * U := by nlinarith
    exact nonneg_of_mul_nonneg_right htU ht
  · intro hU N
    have hR : Real.sqrt (U ^ 2 + 16 * t ^ 2) ≤ U + 4 * t :=
      Real.sqrt_le_iff.2 ⟨by linarith, by nlinarith [mul_nonneg ht.le hU]⟩
    have hR' : 4 * t ≤ Real.sqrt (U ^ 2 + 16 * t ^ 2) :=
      (le_abs_self _).trans (Real.abs_le_sqrt (by nlinarith [sq_nonneg U]))
    have a0 : 0 ≤ secondDifference (dimerEnergy t U) 0 := by rw [e0]; linarith
    have a1 : 0 ≤ secondDifference (dimerEnergy t U) 1 := by rw [e1]; linarith
    have a2 : 0 ≤ secondDifference (dimerEnergy t U) 2 := by rw [e2]; linarith
    fin_cases N
    exacts [a0, a1, a2]

/-- A straight line in the electron number that lies below all five energies also lies below
every ensemble energy. -/
theorem line_le_ensemble {E w : Fin 5 → ℝ} {n a b : ℝ} (hw : IsEnsemble w n)
    (h : ∀ k : Fin 5, a + b * ((k : ℕ) : ℝ) ≤ E k) : a + b * n ≤ ∑ k, w k * E k := by
  have h1 : a + b * n = ∑ k : Fin 5, w k * (a + b * ((k : ℕ) : ℝ)) := by
    have ht := hw.total
    have hm := hw.mean
    simp only [Fin.sum_univ_five] at ht hm ⊢
    linear_combination (-a) * ht - b * hm
  rw [h1]
  exact Finset.sum_le_sum fun k _ => mul_le_mul_of_nonneg_left (h k) (hw.nonneg k)

/-- If the line through the energies at `i` and `j` electrons lies below all energies, it gives
the lowest ensemble energy for every mean electron number between `i` and `j`. -/
theorem isLeast_chord {E : Fin 5 → ℝ} {i j : Fin 5} {n : ℝ} (hij : i < j)
    (hi : ((i : ℕ) : ℝ) ≤ n) (hj : n ≤ ((j : ℕ) : ℝ))
    (h : ∀ k : Fin 5, chord E i j ((k : ℕ) : ℝ) ≤ E k) :
    IsLeast (ensembleEnergies E n) (chord E i j n) := by
  have hd : 0 < ((j : ℕ) : ℝ) - ((i : ℕ) : ℝ) := sub_pos.2 (Nat.cast_lt.2 hij)
  have hne := hd.ne'
  have hs : ∀ (p q : ℝ) (f : Fin 5 → ℝ),
      ∑ k, ((if k = i then p else 0) + (if k = j then q else 0)) * f k
        = p * f i + q * f j := by
    intro p q f
    simp [add_mul, Finset.sum_add_distrib]
  -- the weights of the two states that are mixed
  obtain ⟨p, hp⟩ : ∃ p, p = (((j : ℕ) : ℝ) - n) / (((j : ℕ) : ℝ) - ((i : ℕ) : ℝ)) := ⟨_, rfl⟩
  obtain ⟨q, hq⟩ : ∃ q, q = (n - ((i : ℕ) : ℝ)) / (((j : ℕ) : ℝ) - ((i : ℕ) : ℝ)) := ⟨_, rfl⟩
  have hp0 : 0 ≤ p := hp ▸ div_nonneg (sub_nonneg.2 hj) hd.le
  have hq0 : 0 ≤ q := hq ▸ div_nonneg (sub_nonneg.2 hi) hd.le
  have hpq : p + q = 1 := by
    rw [hp, hq, ← add_div, div_eq_one_iff_eq hne]
    ring
  have hqd : q * (((j : ℕ) : ℝ) - ((i : ℕ) : ℝ)) = n - ((i : ℕ) : ℝ) := by
    rw [hq, div_mul_cancel₀ _ hne]
  constructor
  · refine ⟨fun k => (if k = i then p else 0) + (if k = j then q else 0), ⟨?_, ?_, ?_⟩, ?_⟩
    · intro k

      split_ifs <;> linarith
    · have h1 := hs p q (fun _ => 1)
      simp only [mul_one] at h1
      exact h1.trans hpq
    · refine (hs p q (fun k => ((k : ℕ) : ℝ))).trans ?_
      linear_combination ((i : ℕ) : ℝ) * hpq + hqd
    · refine Eq.trans ?_ (hs p q E).symm
      have hc : chord E i j n = E i + q * (E j - E i) := by
        rw [chord, hq]
        ring
      rw [hc]
      linear_combination (-E i) * hpq
  · rintro e ⟨w, hw, rfl⟩
    obtain ⟨s, hsl⟩ : ∃ s, s = (E j - E i) / (((j : ℕ) : ℝ) - ((i : ℕ) : ℝ)) := ⟨_, rfl⟩
    simp only [chord, ← hsl] at h ⊢
    have h2 := line_le_ensemble (E := E) (a := E i - ((i : ℕ) : ℝ) * s) (b := s) hw
      (fun k => by linarith [h k])
    linarith

/-- Without attraction, the lowest ensemble energy of the dimer is the linear interpolation
between the energies at neighbouring integer electron numbers. -/
theorem repulsive_interpolation {t U n : ℝ} (ht : 0 < t) (hU : 0 ≤ U) (M : Fin 4)
    (h1 : ((M : ℕ) : ℝ) ≤ n) (h2 : n ≤ ((M : ℕ) : ℝ) + 1) :
    IsLeast (ensembleEnergies (dimerEnergy t U) n)
      (chord (dimerEnergy t U) M.castSucc M.succ n) := by
  have hc := (dimer_convex_iff ht U).2 hU
  generalize dimerEnergy t U = E at hc ⊢
  -- the two ways of writing the same electron number
  have e0 : E ⟨0, by decide⟩ = E 0 := rfl
  have e1 : E ⟨1, by decide⟩ = E 1 := rfl
  have e2 : E ⟨2, by decide⟩ = E 2 := rfl
  have e3 : E ⟨3, by decide⟩ = E 3 := rfl
  have e4 : E ⟨4, by decide⟩ = E 4 := rfl
  have c0 : 0 ≤ E 2 - 2 * E 1 + E 0 := hc 0
  have c1 : 0 ≤ E 3 - 2 * E 2 + E 1 := hc 1
  have c2 : 0 ≤ E 4 - 2 * E 3 + E 2 := hc 2
  refine isLeast_chord Fin.castSucc_lt_succ (by simpa using h1) (by simpa using h2) ?_
  intro k
  fin_cases M <;> fin_cases k <;> norm_num [chord] <;> linarith

/-- Without repulsion, the lowest ensemble energy of the dimer is the linear interpolation
between the energies at zero, two and four electrons. -/
theorem attractive_interpolation {t U n : ℝ} (ht : 0 < t) (hU : U ≤ 0) :
    (0 ≤ n → n ≤ 2 → IsLeast (ensembleEnergies (dimerEnergy t U) n)
      (chord (dimerEnergy t U) 0 2 n)) ∧
    (2 ≤ n → n ≤ 4 → IsLeast (ensembleEnergies (dimerEnergy t U) n)
      (chord (dimerEnergy t U) 2 4 n)) := by
  have hR : U + 4 * t ≤ Real.sqrt (U ^ 2 + 16 * t ^ 2) :=
    (le_abs_self _).trans
      (Real.abs_le_sqrt (by nlinarith [mul_nonneg ht.le (neg_nonneg.2 hU)]))
  have hR' : -U ≤ Real.sqrt (U ^ 2 + 16 * t ^ 2) :=
    (le_abs_self _).trans (Real.abs_le_sqrt (by nlinarith [sq_nonneg t]))
  -- odd electron numbers lie above the lines joining the even ones
  have a : dimerEnergy t U 0 + dimerEnergy t U 2 ≤ 2 * dimerEnergy t U 1 := by
    change 0 + (U - Real.sqrt (U ^ 2 + 16 * t ^ 2)) / 2 ≤ 2 * (-t)
    linarith
  have b : dimerEnergy t U 2 + dimerEnergy t U 4 ≤ 2 * dimerEnergy t U 3 := by
    change (U - Real.sqrt (U ^ 2 + 16 * t ^ 2)) / 2 + 2 * U ≤ 2 * (U - t)
    linarith
  have c : 2 * dimerEnergy t U 2 ≤ dimerEnergy t U 0 + dimerEnergy t U 4 := by
    change 2 * ((U - Real.sqrt (U ^ 2 + 16 * t ^ 2)) / 2) ≤ 0 + 2 * U
    linarith
  generalize dimerEnergy t U = E at a b c ⊢
  have e0 : E ⟨0, by decide⟩ = E 0 := rfl
  have e1 : E ⟨1, by decide⟩ = E 1 := rfl
  have e2 : E ⟨2, by decide⟩ = E 2 := rfl
  have e3 : E ⟨3, by decide⟩ = E 3 := rfl
  have e4 : E ⟨4, by decide⟩ = E 4 := rfl
  constructor
  · intro h1 h2
    refine isLeast_chord (by decide) (by simpa using h1) (by simpa using h2) ?_
    intro k
    fin_cases k <;> norm_num [chord] <;> linarith
  · intro h1 h2
    refine isLeast_chord (by decide) (by simpa using h1) (by simpa using h2) ?_
    intro k
    fin_cases k <;> norm_num [chord] <;> linarith

/-- The one-electron energy is the lowest ensemble energy at mean electron number one exactly
when the on-site interaction is not attractive. -/
theorem one_electron_stable_iff {t : ℝ} (ht : 0 < t) (U : ℝ) :
    IsLeast (ensembleEnergies (dimerEnergy t U) 1) (dimerEnergy t U 1) ↔ 0 ≤ U := by
  constructor
  · intro h
    by_contra hU
    have hU' : U < 0 := not_le.1 hU
    have h2 := (attractive_interpolation (n := 1) ht hU'.le).1 (by norm_num) (by norm_num)
    have he := h.unique h2
    have hc : chord (dimerEnergy t U) 0 2 1
        = (dimerEnergy t U 0 + dimerEnergy t U 2) / 2 := by
      norm_num [chord]
      ring
    rw [hc] at he
    change -t = (0 + (U - Real.sqrt (U ^ 2 + 16 * t ^ 2)) / 2) / 2 at he
    -- equality would force `R = U + 4t`, impossible for attraction
    have hR : Real.sqrt (U ^ 2 + 16 * t ^ 2) ≤ U + 4 * t := by linarith
    have hsq := (Real.sqrt_le_iff.1 hR).2
    nlinarith [mul_pos ht (neg_pos.2 hU')]
  · intro hU
    have h := repulsive_interpolation (n := 1) ht hU 0 (by simp) (by simp)
    have hc : chord (dimerEnergy t U) (Fin.castSucc 0) (Fin.succ 0) 1 = dimerEnergy t U 1 := by
      simp [chord]
    rwa [hc] at h

end

end HubbardDimerConvexity
```

```lean
#print axioms HubbardDimerConvexity.dimer_convex_iff
#print axioms HubbardDimerConvexity.one_electron_stable_iff
```

```
'HubbardDimerConvexity.dimer_convex_iff' depends on axioms: [propext, Classical.choice, Quot.sound]
'HubbardDimerConvexity.one_electron_stable_iff' depends on axioms: [propext, Classical.choice, Quot.sound]
```

## Five energies and their mixtures in Lean

`dimerEnergy t U` is a function on `Fin 5`, whose elements 0 to 4 are the electron numbers. The closed forms are its definition, so the file contains no Hamiltonian and no diagonalisation. The model has two equivalent sites and no potential difference between them. The hypothesis `0 < t` says that electrons can hop, and it fixes the sign convention in which \(-t\) is the bonding level. The real number `U` is the energy of double occupancy, and a negative value stands for an effective attraction.

`secondDifference E N` takes `N` in `Fin 3` and is centred at \(N+1\) electrons, as \(\Delta_N\) is above. The main theorem, `dimer_convex_iff`, says that for positive `t` all three values are nonnegative if and only if `0 ≤ U`.

`IsEnsemble w n` collects the three conditions on the weights, and `ensembleEnergies E n` is the set of all resulting average energies. `chord E i j n` is the line through the energies at `i` and `j`, evaluated at `n`. A statement `IsLeast S x` says that `x` belongs to the set `S` and is a lower bound for it, so the minimum is attained by an actual mixture.

With these terms, `repulsive_interpolation` covers \(M\le n\le M+1\) for each `M` from 0 to 3, and `attractive_interpolation` covers the intervals from 0 to 2 and from 2 to 4. Both include \(U=0\), where the two descriptions agree. `one_electron_stable_iff` says that \(E_1\) is the lowest energy at \(n=1\) exactly when `0 ≤ U`.

For lattice density functional theory, this gives the exact fractional-number reference energy of this two-site model at zero temperature. It says nothing about larger lattices or about continuum electrons.

## How the proof follows the algebra

`secondDifference_dimer` computes the three second differences: `change` inserts the closed forms and `ring` simplifies them.

In `dimer_convex_iff`, the forward direction uses only \(\Delta_0\ge0\). `Real.sqrt_le_iff` performs the squaring, `nlinarith` extracts \(0\le tU\), and positivity of `t` gives the sign of `U`. The reverse direction establishes \(R\le U+4t\) and \(R\ge4t\), and then checks the three values of `N`.

`line_le_ensemble` is the bound from below. It rewrites \(a+bn\) as a weighted sum, using the total and mean conditions, and compares the sums term by term.

`isLeast_chord` adds attainment. The auxiliary statement `hs` evaluates sums over weights that sit only on `i` and `j`, and `p` and `q` are the weights given above. The lower bound then follows from `line_le_ensemble`, applied to the chord written as intercept plus slope.

In `repulsive_interpolation`, `generalize` replaces the dimer energies by an arbitrary `E` and keeps only the three inequalities for its second differences. `fin_cases` runs through the four segments and five electron numbers. In each case `norm_num` simplifies the claim that the line lies below the energy, and `linarith` proves whatever remains. `attractive_interpolation` does the same from the inequalities `a`, `b` and `c`, which are the three displayed for \(U\le0\).

For `one_electron_stable_iff`, the direction from stability to `0 ≤ U` assumes \(U<0\) and uses the fact that a set has at most one least element. The one-electron energy would have to equal the chord value \(\tfrac14(U-R)\), and squaring produces the contradiction. The other direction is the repulsive interpolation evaluated at the end of its first segment.

## Density matrices as the states

A different formalisation would start from the Hubbard Hamiltonian on the 16-dimensional Fock space and take density matrices with mean electron number \(n\) as the states. The five closed forms would then become theorems about lowest eigenvalues, at the price of diagonalising each particle-number sector. The interpolation would keep its shape: the Hamiltonian conserves electron number, so only the diagonal blocks of a density matrix contribute to its energy, and each block contributes at least its weight times the ground-state energy of that sector.
